import Mathlib

/-!
# Redox and associative rate laws for the water-gas shift on copper

The water-gas shift, CO + H₂O → CO₂ + H₂, runs on a copper surface with equivalent sites and steady coverages. The gas is free of products, so reverse steps of the product-forming reactions are dropped. Pw and Pc are the partial pressures of H₂O and CO, and Pr is a reference pressure. Rates are per site, and the mean time per turnover is the reciprocal of the rate.

Redox law: H₂O oxidises vacant sites with rate constant k1, and CO reduces the oxidised sites with rate constant k2. thO is the fraction of sites holding O.

Associative law: H₂O and CO adsorb in equilibrium on the same sites, with constants Kw and Kc. In the slow step, with rate constant kk, gaseous CO joins adsorbed water. thW is the fraction of sites holding water; the coverage of the intermediate formed is neglected.
-/

open Real

namespace RedoxAndAssociativeRateLawsFor

/-- At the oxygen coverage k1·Pw/(k1·Pw + k2·Pc), the rate of oxidation by water equals the rate of reduction by CO. -/
theorem redox_oxidation_rate_eq_reduction_rate (k1 k2 Pw Pc thO : ℝ) (hk1 : 0 < k1) (hk2 : 0 < k2) (hPw : 0 < Pw) (hPc : 0 < Pc)
    (ethO : thO = k1 * Pw / (k1 * Pw + k2 * Pc)) :
    k1 * Pw * (1 - thO) = k2 * Pc * thO := by
  subst ethO
  field_simp
  ring

/-- At the same oxygen coverage, the mean time per turnover of the redox law is the sum of 1/(k1·Pw) and 1/(k2·Pc). -/
theorem redox_turnover_time_eq_sum (k1 k2 Pw Pc thO : ℝ) (hk1 : 0 < k1) (hk2 : 0 < k2) (hPw : 0 < Pw) (hPc : 0 < Pc)
    (ethO : thO = k1 * Pw / (k1 * Pw + k2 * Pc)) :
    1 / (k2 * Pc * thO) = 1 / (k1 * Pw) + 1 / (k2 * Pc) := by
  subst ethO
  field_simp
  ring

/-- With the water coverage Kw·Pw/(1 + Kw·Pw + Kc·Pc), the mean time per turnover of the associative law is a sum of three terms: one proportional to Pr/Pw, one to Pr/Pc and one to the product of these two ratios. -/
theorem associative_turnover_time_in_pressure_ratios (kk Kw Kc Pw Pc Pr thW : ℝ) (hkk : 0 < kk) (hKw : 0 < Kw) (hKc : 0 < Kc) (hPw : 0 < Pw)
    (hPc : 0 < Pc) (hPr : 0 < Pr) (ethW : thW = Kw * Pw / (1 + Kw * Pw + Kc * Pc)) :
    1 / (kk * Pc * thW) = Kc / (kk * Kw * Pr) * (Pr / Pw) + 1 / (kk * Pr) * (Pr / Pc) + 1 / (kk * Kw * Pr ^ 2) * (Pr / Pw) * (Pr / Pc) := by
  subst ethW
  field_simp
  ring

end RedoxAndAssociativeRateLawsFor
